import Mathlib

/-!
# Thermal relaxation and dephasing by a low-frequency adsorbate mode

A low-frequency mode of an adsorbate exchanges single quanta with a Markovian thermal bath. From level N, the upward rate is g·n·(N + 1) and the downward rate is g·(n + 1)·N. Here n is the thermal occupation of the mode, g is its energy relaxation rate, and k is its mean occupation at a given moment. Each quantum in this mode shifts the angular transition frequency of a high-frequency mode of the same adsorbate by d, taken as positive here. The dipole correlation function of the high-frequency transition contains the complex root S, with S² = g² − d² + 2i·g·d·(2n + 1).
-/

open Real

namespace ThermalRelaxationAndDephasingByA

/-- The upward rate minus the downward rate, at mean occupation k, equals −g times the excess of k over the thermal occupation n. -/
theorem net_excitation_rate_eq_relaxation_to_thermal (n g k : ℝ) (hn : 0 < n) (hg : 0 < g) (hk : 0 < k) :
    g * n * (k + 1) - g * (n + 1) * k = (-g) * (k - n) := by
  ring

/-- The squared real part plus the squared imaginary part of S², which is |S|⁴, equals (g² + d²)² + 16g²d²n(n + 1). -/
theorem root_modulus_pow_four_eq (n g d : ℝ) (hn : 0 < n) (hg : 0 < g) (hd : 0 < d) :
    (g ^ 2 - d ^ 2) ^ 2 + 4 * g ^ 2 * d ^ 2 * (2 * n + 1) ^ 2 = (g ^ 2 + d ^ 2) ^ 2 + 16 * g ^ 2 * d ^ 2 * n * (n + 1) := by
  ring

end ThermalRelaxationAndDephasingByA
